import Mathlib

/-!
# Pinning of three-fermion states and the linear H3 chain: three algebraic steps

Three fermions occupy six natural spin orbitals with occupations n1≥…≥n6. Each determinant takes one orbital from each pair {1,6}, {2,5}, {3,4}; k1,…,k8 are the weights (squared coefficient moduli) of |123⟩, |124⟩, |135⟩, |145⟩, |236⟩, |246⟩, |356⟩, |456⟩. Pinning means that D = n5+n6−n4 vanishes.

Linear H3 is modelled as a three-site Hubbard chain (hopping −t, repulsion U, zero site energies) with two ↑ electrons and one ↓ electron. The amplitude matrix C has the ↑ hole's site as row and the ↓ electron's site as column. Reflection-even eigenstates with energy E other than 0 and U have rows (a,b,c), (d,−2a,d), (c,b,a), and E is a root of G(E) = E(E−U)²−8t²E+6t²U. The symbols ea, eb, ec, ed denote |a|, |b|, |c|, |d|. One reflection-odd branch satisfies E(E−U) = 2t², and z = −E/t for its negative solution.
-/

open Real

namespace PinningOfThreeFermionStatesAnd

/-- For positive weights of the eight determinants, D = n5 + n6 − n4 equals n3 − w plus the probability k7 + k8 that orbitals 5 and 6 are both filled. Here w = k1 + k2 is the probability that orbitals 1 and 2 are both filled. -/
theorem pinning_distance_decomposition (k1 k2 k3 k4 k5 k6 k7 k8 : ℝ) (hk1 : 0 < k1) (hk2 : 0 < k2) (hk3 : 0 < k3) (hk4 : 0 < k4)
    (hk5 : 0 < k5) (hk6 : 0 < k6) (hk7 : 0 < k7) (hk8 : 0 < k8) :
    k3 + k4 + k7 + k8 + (k5 + k6 + k7 + k8) - (k2 + k4 + k6 + k8) = k1 + k3 + k5 + k7 - (k1 + k2) + (k7 + k8) := by
  ring

/-- In units t = 1, with E = −z for z > 0 and U = −z + 2/z, so that the odd-state relation E(E − U) = 2 holds, the even-state cubic G(E) equals 8/z + 2z. -/
theorem even_state_cubic_at_negative_odd_energy (z : ℝ) (hz : 0 < z) :
    (-z) * ((-z) - ((-z) + 2 / z)) ^ 2 + 8 * z + 6 * ((-z) + 2 / z) = 8 / z + 2 * z := by
  field_simp
  ring

/-- For a reflection-even matrix C with central element −2a and nonzero a, b, c, d, the squared norm of the middle row minus half the squared norm of the whole matrix equals |a|² − |c|² + |d|² − |b|². -/
theorem middle_row_squared_norm_minus_half_total (ea eb ec ed : ℝ) (hea : 0 < ea) (heb : 0 < eb) (hec : 0 < ec) (hed : 0 < ed) :
    4 * ea ^ 2 + 2 * ed ^ 2 - (6 * ea ^ 2 + 2 * eb ^ 2 + 2 * ec ^ 2 + 2 * ed ^ 2) / 2 = ea ^ 2 - ec ^ 2 + ed ^ 2 - eb ^ 2 := by
  ring

end PinningOfThreeFermionStatesAnd
